import Mathlib

/-!
# Weight of pass-cell threshold shifts in the read of a NAND string

A NAND string is a series of transistors of equal gain k at fixed bit-line voltage vb: one selected cell with overdrive (gate minus threshold voltage) xs and n pass cells with overdrive xp. For small vb, a cell is a resistor with conductance k times its overdrive. The current is I = vb/R, with R the string resistance; the transconductance is gm = ∂I/∂xs.

For an arbitrary cell, x1 is its overdrive, d or eta a rise of its threshold (a voltage), and x4 the resistance of the rest of the string.

The last two theorems use the gradual-channel square law instead, with cell current (k/2)[(x1 − x3)² − (x1 − x4)²]. There x3 and x4 are the channel potentials at the cell's source and drain ends, and d is a variation parameter that changes x1, x3, x4 by d·x2, d·y1, d·y2.
-/

open Real

namespace WeightOfPassCellThresholdShifts

/-- The series resistance of the selected cell and the n pass cells equals the selected cell's resistance 1/(k·xs) times 1 + n·xs/xp. -/
theorem string_resistance_factored (k xs xp n : ℝ) (hk : 0 < k) (hxs : 0 < xs) (hxp : 0 < xp) (hn : 0 < n) :
    1 / (k * xs) + n / (k * xp) = (1 + n * xs / xp) / (k * xs) := by
  field_simp

/-- The derivative of the string current with respect to the selected overdrive xs is vb/(R²·k·xs²). -/
theorem transconductance_in_terms_of_resistance (k vb xs xp n : ℝ) (hk : 0 < k) (hvb : 0 < vb) (hxs : 0 < xs) (hxp : 0 < xp) (hn : 0 < n) :
    deriv (fun xs ↦ vb / (1 / (k * xs) + n / (k * xp))) xs = vb / ((1 / (k * xs) + n / (k * xp)) ^ 2 * k * xs ^ 2) := by
  have hder : HasDerivAt (fun xs ↦ vb / (1 / (k * xs) + n / (k * xp))) _ xs :=
    (hasDerivAt_const _ vb).fun_div (((hasDerivAt_const _ 1).fun_div ((hasDerivAt_id' _).const_mul k) (by positivity)).add_const (n / (k * xp))) (by positivity)
  rw [hder.deriv]
  field_simp
  ring

/-- The transconductance of the string equals I/(xs·(1 + n·xs/xp)). -/
theorem transconductance_in_terms_of_current (k vb xs xp n : ℝ) (hk : 0 < k) (hvb : 0 < vb) (hxs : 0 < xs) (hxp : 0 < xp) (hn : 0 < n) :
    deriv (fun xs ↦ vb / (1 / (k * xs) + n / (k * xp))) xs = vb / (1 / (k * xs) + n / (k * xp)) / (xs * (1 + n * xs / xp)) := by
  have hder : HasDerivAt (fun xs ↦ vb / (1 / (k * xs) + n / (k * xp))) _ xs :=
    (hasDerivAt_const _ vb).fun_div (((hasDerivAt_const _ 1).fun_div ((hasDerivAt_id' _).const_mul k) (by positivity)).add_const (n / (k * xp))) (by positivity)
  rw [hder.deriv]
  field_simp
  ring

/-- The transconductance times the equally weighted sum of all overdrives, xs + n·xp, divided by the current, equals (1 + n·xp/xs)/(1 + n·xs/xp). -/
theorem equally_weighted_overdrive_sum_response (k vb xs xp n : ℝ) (hk : 0 < k) (hvb : 0 < vb) (hxs : 0 < xs) (hxp : 0 < xp) (hn : 0 < n) :
    deriv (fun xs ↦ vb / (1 / (k * xs) + n / (k * xp))) xs * (xs + n * xp) / (vb / (1 / (k * xs) + n / (k * xp))) = (1 + n * xp / xs) / (1 + n * xs / xp) := by
  have hder : HasDerivAt (fun xs ↦ vb / (1 / (k * xs) + n / (k * xp))) _ xs :=
    (hasDerivAt_const _ vb).fun_div (((hasDerivAt_const _ 1).fun_div ((hasDerivAt_id' _).const_mul k) (by positivity)).add_const (n / (k * xp))) (by positivity)
  rw [hder.deriv]
  field_simp
  ring

/-- The derivative of the string current with respect to one cell's threshold shift, at zero shift, is −k times the voltage drop across that cell times the cell's share of the string resistance. -/
theorem threshold_sensitivity_as_current_division (k vb x1 x4 : ℝ) (hk : 0 < k) (hvb : 0 < vb) (hx1 : 0 < x1) (hx4 : 0 < x4)
    (hne : x4 + 1 / (k * (x1 - 0)) ≠ 0) (hne1 : k * (x1 - 0) ≠ 0) :
    deriv (fun d ↦ vb / (x4 + 1 / (k * (x1 - d)))) 0 = (-k) * (vb / (x4 + 1 / (k * x1)) / (k * x1)) * (1 / (k * x1)) / (x4 + 1 / (k * x1)) := by
  have hder : HasDerivAt (fun d ↦ vb / (x4 + 1 / (k * (x1 - d)))) _ 0 :=
    (hasDerivAt_const _ vb).fun_div (((hasDerivAt_const _ 1).fun_div (((hasDerivAt_id' _).const_sub x1).const_mul k) (by positivity)).const_add x4) (by positivity)
  rw [hder.deriv]
  grind

/-- The derivative of the string current with respect to the threshold shift of a cell with overdrive x1, at zero shift, is −I/(k·R·x1²). -/
theorem threshold_sensitivity_inverse_square_overdrive (k vb x1 x4 : ℝ) (hk : 0 < k) (hvb : 0 < vb) (hx1 : 0 < x1) (hx4 : 0 < x4)
    (hne : x4 + 1 / (k * (x1 - 0)) ≠ 0) (hne1 : k * (x1 - 0) ≠ 0) :
    deriv (fun d ↦ vb / (x4 + 1 / (k * (x1 - d)))) 0 = (-(vb / (x4 + 1 / (k * x1)))) / (k * (x4 + 1 / (k * x1)) * x1 ^ 2) := by
  have hder : HasDerivAt (fun d ↦ vb / (x4 + 1 / (k * (x1 - d)))) _ 0 :=
    (hasDerivAt_const _ vb).fun_div (((hasDerivAt_const _ 1).fun_div (((hasDerivAt_id' _).const_sub x1).const_mul k) (by positivity)).const_add x4) (by positivity)
  rw [hder.deriv]
  grind

/-- The resistance of a cell whose threshold is raised by eta ≠ x1 is exactly the unshifted resistance, plus the linear term eta/(k·x1²), plus the remainder eta²/(k·x1²·(x1 − eta)). -/
theorem cell_resistance_expansion_with_remainder (k x1 eta : ℝ) (hk : 0 < k) (hx1 : 0 < x1) (heta : 0 < eta) (hne : k * (x1 - eta) ≠ 0)
    (hne1 : k * x1 ^ 2 * (x1 - eta) ≠ 0) :
    1 / (k * (x1 - eta)) = 1 / (k * x1) + eta / (k * x1 ^ 2) + eta ^ 2 / (k * x1 ^ 2 * (x1 - eta)) := by
  grind

/-- When the overdrives are summed with weight 1 for the selected cell and weight (xs/xp)² for each pass cell, the transconductance times this sum equals the string current. -/
theorem transconductance_times_weighted_overdrive_sum_eq_current (k vb xs xp n : ℝ) (hk : 0 < k) (hvb : 0 < vb) (hxs : 0 < xs) (hxp : 0 < xp) (hn : 0 < n) :
    deriv (fun xs ↦ vb / (1 / (k * xs) + n / (k * xp))) xs * (xs + n * (xs / xp) ^ 2 * xp) = vb / (1 / (k * xs) + n / (k * xp)) := by
  have hder : HasDerivAt (fun xs ↦ vb / (1 / (k * xs) + n / (k * xp))) _ xs :=
    (hasDerivAt_const _ vb).fun_div (((hasDerivAt_const _ 1).fun_div ((hasDerivAt_id' _).const_mul k) (by positivity)).add_const (n / (k * xp))) (by positivity)
  rw [hder.deriv]
  field_simp
  ring

/-- The selected overdrive that keeps the string resistance unchanged when one pass cell's threshold rises by d has the derivative (xs/xp)² with respect to d at d = 0. -/
theorem read_threshold_sensitivity_to_pass_cell (xs xp n : ℝ) (hxs : 0 < xs) (hxp : 0 < xp) (hn : 0 < n)
    (hne : 1 / xs + n / xp - 1 / (xp - 0) - (n - 1) / xp ≠ 0) (hne1 : xp - 0 ≠ 0) :
    deriv (fun d ↦ 1 / (1 / xs + n / xp - 1 / (xp - d) - (n - 1) / xp)) 0 = (xs / xp) ^ 2 := by
  have hder : HasDerivAt (fun d ↦ 1 / (1 / xs + n / xp - 1 / (xp - d) - (n - 1) / xp)) _ 0 :=
    (hasDerivAt_const _ 1).fun_div ((((hasDerivAt_const _ 1).fun_div ((hasDerivAt_id' _).const_sub xp) (by positivity)).const_sub (1 / xs + n / xp)).sub_const ((n - 1) / xp)) (by positivity)
  rw [hder.deriv]
  grind

/-- The square-law current of a cell, divided by k, equals the overdrive minus the mean of the two end potentials, multiplied by the voltage drop x4 − x3 across the cell. -/
theorem square_law_current_midpoint_form (x1 x3 x4 : ℝ) (hx1 : 0 < x1) (hx3 : 0 < x3) (hx4 : 0 < x4) :
    ((x1 - x3) ^ 2 - (x1 - x4) ^ 2) / 2 = (x1 - (x3 + x4) / 2) * (x4 - x3) := by
  ring

/-- When the overdrive and the source and drain potentials vary with d at the rates x2, y1 and y2, the square-law current divided by k has the derivative (x1 − x4)·y2 − (x1 − x3)·y1 + (x4 − x3)·x2 at d = 0. -/
theorem square_law_current_first_variation (x1 x2 x3 x4 y1 y2 : ℝ) (hx1 : 0 < x1) (hx2 : 0 < x2) (hx3 : 0 < x3) (hx4 : 0 < x4)
    (hy1 : 0 < y1) (hy2 : 0 < y2) :
    deriv (fun d ↦ (x1 + d * x2 - x3 - d * y1) ^ 2 - (x1 + d * x2 - x4 - d * y2) ^ 2) 0 / 2 = (x1 - x4) * y2 - (x1 - x3) * y1 + (x4 - x3) * x2 := by
  have hder : HasDerivAt (fun d ↦ (x1 + d * x2 - x3 - d * y1) ^ 2 - (x1 + d * x2 - x4 - d * y2) ^ 2) _ 0 :=
    ((((((hasDerivAt_id' _).mul_const x2).const_add x1).sub_const x3).fun_sub ((hasDerivAt_id' _).mul_const y1)).fun_pow 2).fun_sub ((((((hasDerivAt_id' _).mul_const x2).const_add x1).sub_const x4).fun_sub ((hasDerivAt_id' _).mul_const y2)).fun_pow 2)
  rw [hder.deriv]
  ring

end WeightOfPassCellThresholdShifts
